import Mathlib

/-!
# Absorptance of a thin conducting film: first correction to the uniform-field sheet model

Light (wavelength λ, time dependence exp(−iωt)) falls normally from air on a homogeneous film on a lossless substrate of index nn. The film has thickness d, permittivity with real part bb, and conductivity with real part σ; yy = Z₀σd (Z₀: vacuum impedance) and δ = 2πd/λ. The normalized depth xs runs from substrate (0) to air side (1).

The fields E and Z₀H, divided by E at the substrate, expand at fixed yy as u = 1−iδp+δ²u₂+… and v = nn+yy·xs−iδq+δ²v₂+…. The polynomials p, q, u₂, v₂, obtained from Maxwell's equations, are taken as given. At the air side, u+v = S−iδ·Pg−δ²·Qg+…, with S = 1+nn+yy.

The absorptance is A₀(1+Cδ²+…), where A₀ = 4yy/S² is the sheet value, C = M−Pg²/S²+2Qg/S, and M = (nn²−bb)/3+nn·yy/6+yy²/30 is the δ² coefficient of the thickness average of |u|². The sheet optimum is yy = mg1 = 1+nn; Csg is C there, and b0g = (nn²−nn+1)/3.
-/

open Real

namespace AbsorptanceOfAThinConductingFilm

/-- The derivative of the sheet absorptance A₀ with respect to the sheet conductance yy is 4(1+nn−yy)/(1+nn+yy)³. -/
theorem sheet_absorptance_derivative (yy nn : ℝ) (hyy : 0 < yy) (hnn : 0 < nn) :
    deriv (fun yy ↦ 4 * yy / (1 + nn + yy) ^ 2) yy = 4 * (1 + nn - yy) / (1 + nn + yy) ^ 3 := by
  have hder : HasDerivAt (fun yy ↦ 4 * yy / (1 + nn + yy) ^ 2) _ yy :=
    ((hasDerivAt_id' _).const_mul 4).fun_div (((hasDerivAt_id' _).const_add (1 + nn)).fun_pow 2) (by positivity)
  rw [hder.deriv]
  field_simp
  ring

/-- At yy = 1+nn the sheet absorptance equals 1/(1+nn). -/
theorem sheet_absorptance_at_optimum (nn : ℝ) (hnn : 0 < nn) :
    4 * (1 + nn) / (1 + nn + (1 + nn)) ^ 2 = 1 / (1 + nn) := by
  field_simp
  ring

/-- The first-order electric field coefficient p = nn·xs + yy·xs²/2 satisfies dp/dxs = nn + yy·xs, the normalized magnetic field of the sheet model. -/
theorem first_order_electric_field_coefficient_derivative (xs yy nn : ℝ) (hxs : 0 < xs) (hyy : 0 < yy) (hnn : 0 < nn) :
    deriv (fun xs ↦ nn * xs + yy * xs ^ 2 / 2) xs = nn + yy * xs := by
  have hder : HasDerivAt (fun xs ↦ nn * xs + yy * xs ^ 2 / 2) _ xs :=
    ((hasDerivAt_id' _).const_mul nn).fun_add ((((hasDerivAt_id' _).fun_pow 2).const_mul yy).div_const 2)
  rw [hder.deriv]
  ring

/-- At the air side, p² + 2u₂ equals nn² − bb + 2nn·yy/3 + yy²/6. This is the δ² coefficient of |u|² there, the ratio of the heat source at the front face to that at the back. -/
theorem front_to_back_heating_ratio_coefficient (yy nn bb : ℝ) (hyy : 0 < yy) (hnn : 0 < nn) :
    (nn * 1 + yy * 1 ^ 2 / 2) ^ 2 + 2 * (-(bb * 1 ^ 2 / 2 + nn * yy * 1 ^ 3 / 6 + yy ^ 2 * 1 ^ 4 / 24)) = nn ^ 2 - bb + 2 * nn * yy / 3 + yy ^ 2 / 6 := by
  ring

/-- At the air side, p + q, the coefficient of −iδ in u + v, equals Pg = nn + bb + (1+nn)yy/2 + yy²/6. -/
theorem field_sum_first_order_coefficient (yy nn bb Pg : ℝ) (hyy : 0 < yy) (hnn : 0 < nn)
    (ePg : Pg = nn + bb + (1 + nn) * yy / 2 + yy ^ 2 / 6) :
    nn * 1 + yy * 1 ^ 2 / 2 + (bb * 1 + nn * yy * 1 ^ 2 / 2 + yy ^ 2 * 1 ^ 3 / 6) = Pg := by
  subst ePg
  ring

/-- At the air side, −u₂ − v₂, the coefficient of −δ² in u + v, equals Qg = (1+nn)bb/2 + (nn+2bb)yy/6 + (1+nn)yy²/24 + yy³/120. -/
theorem field_sum_second_order_coefficient (yy nn bb Qg : ℝ) (hyy : 0 < yy) (hnn : 0 < nn)
    (eQg : Qg = (1 + nn) * bb / 2 + (nn + 2 * bb) * yy / 6 + (1 + nn) * yy ^ 2 / 24 + yy ^ 3 / 120) :
    (-(-(bb * 1 ^ 2 / 2 + nn * yy * 1 ^ 3 / 6 + yy ^ 2 * 1 ^ 4 / 24))) - (-(bb * nn * 1 ^ 2 / 2 + bb * yy * 1 ^ 3 / 3 + nn * yy ^ 2 * 1 ^ 4 / 24 + yy ^ 3 * 1 ^ 5 / 120)) = Qg := by
  subst eQg
  ring

/-- At the sheet optimum, Pg/S equals (nn+bb)/(2mg1) + mg1/3. -/
theorem first_order_ratio_at_sheet_optimum (nn bb mg1 : ℝ) (hnn : 0 < nn) (emg1 : mg1 = 1 + nn) :
    (nn + bb + (1 + nn) * (1 + nn) / 2 + (1 + nn) ^ 2 / 6) / (1 + nn + (1 + nn)) = (nn + bb) / (2 * mg1) + mg1 / 3 := by
  subst emg1
  field_simp
  ring

/-- At the sheet optimum, 2Qg/S equals (nn+5bb)/6 + mg1²/20. -/
theorem second_order_ratio_at_sheet_optimum (nn bb mg1 : ℝ) (hnn : 0 < nn) (emg1 : mg1 = 1 + nn) :
    2 * ((1 + nn) * bb / 2 + (nn + 2 * bb) * (1 + nn) / 6 + (1 + nn) * (1 + nn) ^ 2 / 24 + (1 + nn) ^ 3 / 120) / (1 + nn + (1 + nn)) = (nn + 5 * bb) / 6 + mg1 ^ 2 / 20 := by
  subst emg1
  field_simp
  ring

/-- At the sheet optimum, the correction coefficient M − Pg²/S² + 2Qg/S equals Csg = nn(3nn−1)/6 − (bb−b0g)²/(4mg1²), a downward parabola in bb. -/
theorem correction_coefficient_at_sheet_optimum (nn bb b0g mg1 Csg : ℝ) (hnn : 0 < nn) (eb0g : b0g = (nn ^ 2 - nn + 1) / 3)
    (emg1 : mg1 = 1 + nn)
    (eCsg : Csg = nn * (3 * nn - 1) / 6 - (bb - b0g) ^ 2 / (4 * mg1 ^ 2)) :
    (nn ^ 2 - bb) / 3 + nn * (1 + nn) / 6 + (1 + nn) ^ 2 / 30 - (nn + bb + (1 + nn) * (1 + nn) / 2 + (1 + nn) ^ 2 / 6) ^ 2 / (1 + nn + (1 + nn)) ^ 2 + 2 * ((1 + nn) * bb / 2 + (nn + 2 * bb) * (1 + nn) / 6 + (1 + nn) * (1 + nn) ^ 2 / 24 + (1 + nn) ^ 3 / 120) / (1 + nn + (1 + nn)) = Csg := by
  subst eCsg emg1 eb0g
  field_simp
  ring

/-- For a purely real conductivity (bb = 1), the correction coefficient at the sheet optimum reduces to (17nn² − 2nn − 4)/36. -/
theorem correction_coefficient_for_real_conductivity (nn : ℝ) (hnn : 0 < nn) :
    nn * (3 * nn - 1) / 6 - (1 - (nn ^ 2 - nn + 1) / 3) ^ 2 / (4 * (1 + nn) ^ 2) = (17 * nn ^ 2 - 2 * nn - 4) / 36 := by
  field_simp
  ring

/-- At the sheet optimum, mg1 times the derivative of M with respect to yy equals nn·mg1/6 + mg1²/15. -/
theorem mean_heating_coefficient_slope_at_sheet_optimum (nn bb mg1 : ℝ) (hnn : 0 < nn) (emg1 : mg1 = 1 + nn) :
    mg1 * deriv (fun yy ↦ (nn ^ 2 - bb) / 3 + nn * yy / 6 + yy ^ 2 / 30) (1 + nn) = nn * mg1 / 6 + mg1 ^ 2 / 15 := by
  subst emg1
  have hder : HasDerivAt (fun yy ↦ (nn ^ 2 - bb) / 3 + nn * yy / 6 + yy ^ 2 / 30) _ (1 + nn) :=
    ((((hasDerivAt_id' _).const_mul nn).div_const 6).const_add ((nn ^ 2 - bb) / 3)).fun_add (((hasDerivAt_id' _).fun_pow 2).div_const 30)
  rw [hder.deriv]
  ring

end AbsorptanceOfAThinConductingFilm
